import Mathlib

/-!
# Run-to-run EWMA control of film thickness under linear drift

A chamber deposits a tungsten film on one wafer per run. In run n after a chamber clean, the film thickness is A + B·(deposition time) + d·n, where A is the intercept, B the thickness gained per unit deposition time and d the drift in thickness per run. The controller assumes a gain b and an intercept estimate a, and chooses the deposition time u1 = (Y − a)/b to reach the target thickness Y. The measured thickness of run n is y1. An exponentially weighted moving average with weight w on the newest value y1 − b·u1 gives the updated estimate a2. The thickness of run n + 1 is y2 if its recipe uses a2, and y3 if it uses a2 + dl, where dl is an increment added to the estimate. The quantities A, B, d, n, b, a, Y, w and dl are taken as positive.
-/

open Real

namespace RunToRunEwmaControlOf

/-- The deviation from the target thickness in the next run equals the present deviation times 1 − wB/b, plus the drift per run d. -/
theorem thickness_deviation_recursion (w B b d A Y a n u1 y1 a2 y2 : ℝ) (hw : 0 < w) (hB : 0 < B) (hb : 0 < b) (hd : 0 < d)
    (hA : 0 < A) (hY : 0 < Y) (ha : 0 < a) (hn : 0 < n) (eu1 : u1 = (Y - a) / b)
    (ey1 : y1 = A + B * u1 + d * n) (ea2 : a2 = w * (y1 - b * u1) + (1 - w) * a)
    (ey2 : y2 = A + B * (Y - a2) / b + d * (n + 1)) :
    y2 - Y = (1 - w * B / b) * (y1 - Y) + d := by
  subst ey2 ea2 ey1 eu1
  field_simp
  ring

/-- With the increment dl added to the updated intercept estimate, the deviation in the next run equals the present deviation times 1 − wB/b, plus the drift per run d, minus B·dl/b. -/
theorem thickness_deviation_recursion_with_intercept_increment (w B b d A Y a n dl u1 y1 a2 y3 : ℝ) (hw : 0 < w) (hB : 0 < B) (hb : 0 < b) (hd : 0 < d)
    (hA : 0 < A) (hY : 0 < Y) (ha : 0 < a) (hn : 0 < n) (hdl : 0 < dl)
    (eu1 : u1 = (Y - a) / b) (ey1 : y1 = A + B * u1 + d * n)
    (ea2 : a2 = w * (y1 - b * u1) + (1 - w) * a)
    (ey3 : y3 = A + B * (Y - a2 - dl) / b + d * (n + 1)) :
    y3 - Y = (1 - w * B / b) * (y1 - Y) + d - B * dl / b := by
  subst ey3 ea2 ey1 eu1
  field_simp
  ring

end RunToRunEwmaControlOf
